import Mathlib

/-!
# Interstitial electromigration in a closed bar with site blocking

A constant electromigration force drives interstitial atoms along a closed bar at uniform temperature T. An atom can jump only into an empty site, and the occupations of neighbouring sites are taken as independent. The position x is measured along the force from the depleted end, and b is the force divided by kT. In the steady state without flux, th is the fraction of sites filled at x, and the constant A is set by the mean filling. A small deviation δ from this state carries the flux D(v δ − δ′), with D the dilute diffusivity, δ′ the x-derivative of δ and v = b(1 − 2 th).

B is b times the length of the bar. In the dilute limit, where blocking is neglected, the steady concentration at the crowded end is B/(1 − exp(−B)) times the mean.
-/

open Real

namespace InterstitialElectromigrationInAClosedBar

/-- The filling profile A exp(b x)/(1 + A exp(b x)) has the slope b th (1 − th), at which drift with blocking and diffusion cancel. -/
theorem steady_filling_slope (x b A th : ℝ) (hx : 0 < x) (hb : 0 < b) (hA : 0 < A)
    (eth : th = A * exp (b * x) / (1 + A * exp (b * x))) :
    deriv (fun x ↦ A * exp (b * x) / (1 + A * exp (b * x))) x = b * th * (1 - th) := by
  subst eth
  have hder : HasDerivAt (fun x ↦ A * exp (b * x) / (1 + A * exp (b * x))) _ x :=
    (((hasDerivAt_id' _).const_mul b).exp.const_mul A).fun_div ((((hasDerivAt_id' _).const_mul b).exp.const_mul A).const_add 1) (by positivity)
  rw [hder.deriv]
  field_simp

/-- For the steady profile with blocking, half the x-derivative of v minus a quarter of v² equals −b²/4, whatever the filling. -/
theorem relaxation_coefficient_independent_of_filling (x b A th v : ℝ) (hx : 0 < x) (hb : 0 < b) (hA : 0 < A)
    (eth : th = A * exp (b * x) / (1 + A * exp (b * x))) (ev : v = b * (1 - 2 * th)) :
    deriv (fun x ↦ b * (1 - 2 * (A * exp (b * x) / (1 + A * exp (b * x))))) x / 2 - v ^ 2 / 4 = (-b ^ 2) / 4 := by
  subst ev eth
  have hder : HasDerivAt (fun x ↦ b * (1 - 2 * (A * exp (b * x) / (1 + A * exp (b * x))))) _ x :=
    ((((((hasDerivAt_id' _).const_mul b).exp.const_mul A).fun_div ((((hasDerivAt_id' _).const_mul b).exp.const_mul A).const_add 1) (by positivity)).const_mul 2).const_sub 1).const_mul b
  rw [hder.deriv]
  field_simp
  ring

/-- In the dilute limit, the logarithm of the ratio of crowded-end to mean concentration has the derivative 1 − B/(exp(B) − 1) with respect to ln B. -/
theorem dilute_crowded_end_log_sensitivity (B : ℝ) (hB : 0 < B) (hne : 1 - exp (-B) ≠ 0) (hne1 : exp B - 1 ≠ 0) :
    B * deriv (fun B ↦ log (B / (1 - exp (-B)))) B = 1 - B / (exp B - 1) := by
  have hder : HasDerivAt (fun B ↦ log (B / (1 - exp (-B)))) _ B :=
    ((hasDerivAt_id' _).fun_div ((hasDerivAt_id' _).fun_neg.exp.const_sub 1) hne).log (by positivity)
  rw [hder.deriv]
  simp only [Real.exp_add, Real.exp_sub, Real.exp_neg]
  field_simp

end InterstitialElectromigrationInAClosedBar
